import Mathlib

/-!
# Strain shifts and spin-orbit coupling at the valence edge of a biaxially strained silicon layer

A cubic silicon layer on a (001) substrate has equal strains u along the in-plane axes x and y, strain z along the growth axis, and no shear. Its valence edge at Γ is built from p-like orbitals X, Y and Z. To first order, strain shifts the energy of each orbital by l times the strain along its own axis plus m times the sum of the strains along the other two axes.

Spin-orbit coupling, taken as independent of strain, splits the unstrained edge by s. For a layer under biaxial compression with l < m, q = (l − m)(u − z)/3 is the positive energy by which X and Y lie above the mean shift of the three orbitals. The squared separation of the light-hole and split-off levels is then s² − 2sq + 9q².
-/

open Real

namespace StrainShiftsAndSpinOrbitCoupling

/-- The strain shift of the in-plane orbital X or Y is the sum of a hydrostatic part, (l + 2m)/3 times the sum of the three axial strains, and a tetragonal part, (l − m)/3 times the difference u − z. -/
theorem in_plane_orbital_shift_eq_hydrostatic_add_tetragonal (u z l m : ℝ) :
    l * u + m * (u + z) = (l + 2 * m) / 3 * (2 * u + z) + (l - m) / 3 * (u - z) := by
  ring

/-- The strain shift of the orbital Z is the hydrostatic part, (l + 2m)/3 times the sum of the three axial strains, minus twice the tetragonal part, (l − m)/3 times the difference u − z. -/
theorem z_orbital_shift_eq_hydrostatic_sub_tetragonal (u z l m : ℝ) :
    l * z + 2 * m * u = (l + 2 * m) / 3 * (2 * u + z) - 2 * (l - m) / 3 * (u - z) := by
  ring

/-- Under biaxial compression, the squared separation of the light-hole and split-off levels exceeds the square of 3q − s/3 by 8s²/9. -/
theorem compressive_light_hole_split_off_separation_sq_sub_sq (q s : ℝ) (hq : 0 < q) (hs : 0 < s) :
    s ^ 2 - 2 * s * q + 9 * q ^ 2 - (3 * q - s / 3) ^ 2 = 8 * s ^ 2 / 9 := by
  ring

end StrainShiftsAndSpinOrbitCoupling
